import Mathlib

/-!
# Vacancy drift and the blocked end of a metal line

Vacancies in a metal line drift at speed v toward a blocked end, which none can cross. They have diffusivity D and mean lifetime tau before capture at uniformly spread sinks, which also emit vacancies at a constant rate. Without drift, the concentration is c₀. In the steady state, the relative excess at the end is Aend = (c_end − c₀)/c₀ = 2v/(Sq − v), where Sq = √(v² + 4D/tau).

For the link between drift and force, dilute vacancies are in equilibrium under a constant force f in the +x direction, where x is the position along the line. The thermal energy is w = k_B·T, and cb = exp(f·x/w) is the Boltzmann factor, to which the concentration is proportional.
-/

open Real

namespace VacancyDriftAndTheBlockedEnd

/-- The ratio of end concentration to c₀ is 1 + Aend for drift toward the blocked end and 1 − 2v/(Sq + v) for drift away from it at the same speed. The product of these two ratios is 1. -/
theorem end_concentration_ratios_reciprocal_under_drift_reversal (v D tau Sq Aend : ℝ) (hv : 0 < v) (hD : 0 < D) (htau : 0 < tau) (hne : Sq - v ≠ 0)
    (eSq : Sq = √(v ^ 2 + 4 * D / tau)) (eAend : Aend = 2 * v / (Sq - v)) :
    (1 + Aend) * (1 - 2 * v / (Sq + v)) = 1 := by
  subst eAend eSq
  grind

/-- For the Boltzmann profile exp(f·x/w), the diffusivity times the gradient in x equals the profile's value times the drift speed D·f/w. -/
theorem boltzmann_diffusion_term_eq_drift_term (D f w x cb : ℝ) (hD : 0 < D) (hf : 0 < f) (hw : 0 < w) (ecb : cb = exp (f * x / w)) :
    D * deriv (fun x ↦ exp (f * x / w)) x = D * f / w * cb := by
  subst ecb
  have hder : HasDerivAt (fun x ↦ exp (f * x / w)) _ x :=
    (((hasDerivAt_id' _).const_mul f).div_const w).exp
  rw [hder.deriv]
  ring

end VacancyDriftAndTheBlockedEnd
